import Mathlib

/-!
# Steady phonon heat flux through a film between two black walls

A film of thickness L lies between two black walls, which absorb every phonon that reaches them. Phonons move along +x or −x, and x is the distance from the left wall. Scattering conserves energy and reverses the direction with probability dx/lam per path element dx, with the same lam for all modes. The left wall emits the energy flux J1 into the film, the right wall J2.

In the steady state, Jp and Jm are the magnitudes of the energy fluxes to the right and to the left at x. Each stream loses energy to the other by reversal, so the balance equations are dJp/dx = −(Jp − Jm)/lam and dJm/dx = −(Jp − Jm)/lam. The solution considered is Jp = J1 − q·x/lam and Jm = Jp − q, with the net heat flux q = (J1 − J2)/(1 + L/lam), positive to the right.
-/

open Real

namespace SteadyPhononHeatFluxThroughA

/-- The derivative of the rightward energy flux with respect to x is −(Jp − Jm)/lam, so the stated Jp satisfies its balance equation. -/
theorem rightward_flux_satisfies_balance_equation (x L lam J1 J2 q Jp Jm : ℝ) (hx : 0 < x) (hL : 0 < L) (hlam : 0 < lam) (hJ1 : 0 < J1)
    (hJ2 : 0 < J2) (eq : q = (J1 - J2) / (1 + L / lam)) (eJp : Jp = J1 - q * x / lam)
    (eJm : Jm = Jp - q) :
    deriv (fun x ↦ J1 - (J1 - J2) / (1 + L / lam) * x / lam) x = (-(Jp - Jm)) / lam := by
  subst eJm eJp eq
  have hder : HasDerivAt (fun x ↦ J1 - (J1 - J2) / (1 + L / lam) * x / lam) _ x :=
    (((hasDerivAt_id' _).const_mul ((J1 - J2) / (1 + L / lam))).div_const lam).const_sub J1
  rw [hder.deriv]
  ring

/-- The derivative of the leftward energy flux with respect to x is also −(Jp − Jm)/lam, so the stated Jm satisfies its balance equation. -/
theorem leftward_flux_satisfies_balance_equation (x L lam J1 J2 q Jp Jm : ℝ) (hx : 0 < x) (hL : 0 < L) (hlam : 0 < lam) (hJ1 : 0 < J1)
    (hJ2 : 0 < J2) (eq : q = (J1 - J2) / (1 + L / lam)) (eJp : Jp = J1 - q * x / lam)
    (eJm : Jm = Jp - q) :
    deriv (fun x ↦ J1 - (J1 - J2) / (1 + L / lam) * x / lam - (J1 - J2) / (1 + L / lam)) x = (-(Jp - Jm)) / lam := by
  subst eJm eJp eq
  have hder : HasDerivAt (fun x ↦ J1 - (J1 - J2) / (1 + L / lam) * x / lam - (J1 - J2) / (1 + L / lam)) _ x :=
    ((((hasDerivAt_id' _).const_mul ((J1 - J2) / (1 + L / lam))).div_const lam).const_sub J1).sub_const ((J1 - J2) / (1 + L / lam))
  rw [hder.deriv]
  ring

/-- At the right wall, x = L, the leftward energy flux of the solution equals the flux J2 emitted by that wall. -/
theorem leftward_flux_at_right_wall_eq_emitted_flux (L lam J1 J2 : ℝ) (hL : 0 < L) (hlam : 0 < lam) (hJ1 : 0 < J1) (hJ2 : 0 < J2) :
    J1 - (J1 - J2) / (1 + L / lam) * L / lam - (J1 - J2) / (1 + L / lam) = J2 := by
  field_simp
  ring

end SteadyPhononHeatFluxThroughA
